import Mathlib

/-!
# Exchange relaxation of the Co spin in a GdCo film after a heat pulse

A GdCo film is modelled as two collinear sublattices with signed spins per alloy atom, S₁ (Co) and S₂ (Gd). After a heating pulse, exchange alone is assumed to act: dS₁/dt = −k₁S₁ + k₂S₂ = −dS₂/dt. The total spin Σ = S₁ + S₂ is then conserved, so S₂ = Σ − S₁.

In the theorems, t is the time since the end of the pulse, p = k₁ and q = k₂ are the positive exchange rates of Co and Gd, u is the positive Co spin at the end of the pulse, and w is the total spin Σ. The theorems concern the expression S₁(t) = q·w/(p + q) + (u − q·w/(p + q))·exp(−(p + q)·t). Its value at time t is f1, so w − f1 is the Gd spin.
-/

open Real

namespace ExchangeRelaxationOfTheCoSpin

/-- At every time t > 0, the expression S₁(t) for the Co spin satisfies the exchange equation dS₁/dt = −k₁S₁ + k₂(Σ − S₁). -/
theorem co_spin_satisfies_exchange_equation (p q u t w f1 : ℝ) (hp : 0 < p) (hq : 0 < q) (hu : 0 < u) (ht : 0 < t)
    (ef1 : f1 = q * w / (p + q) + (u - q * w / (p + q)) * exp ((-(p + q)) * t)) :
    deriv (fun t ↦ q * w / (p + q) + (u - q * w / (p + q)) * exp ((-(p + q)) * t)) t = (-p) * f1 + q * (w - f1) := by
  subst ef1
  have hder : HasDerivAt (fun t ↦ q * w / (p + q) + (u - q * w / (p + q)) * exp ((-(p + q)) * t)) _ t :=
    (((hasDerivAt_id' _).const_mul (-(p + q))).exp.const_mul (u - q * w / (p + q))).const_add (q * w / (p + q))
  rw [hder.deriv]
  field_simp
  ring

/-- At t = 0, the expression S₁(t) equals u, the Co spin at the end of the pulse. -/
theorem co_spin_satisfies_initial_condition (p q u w : ℝ) (hp : 0 < p) (hq : 0 < q) (hu : 0 < u) :
    q * w / (p + q) + (u - q * w / (p + q)) * exp ((-(p + q)) * 0) = u := by
  norm_num

end ExchangeRelaxationOfTheCoSpin
